import Mathlib

/-!
# Curvature of a compensated capacitor laminate with a thickened oxide

A paraelectric layer, whose capacitance falls with voltage, is in series with an oxide layer, whose capacitance rises. The layers are planar, uniform and non-conducting, with ideal electrodes and no interface charge. To second order in the voltage V, the stack's differential capacitance is C(1 + aV²). In the reference stack the layers contribute +A (oxide) and −A (paraelectric) to a, with A > 0, so a = 0.

Multiplying the oxide thickness by 1 + d, with everything else fixed, gives a = A·d/(1 + w·d)³. Here d is the fractional increase in oxide thickness, and w is the share of a small voltage that falls across the oxide in the reference stack, equal to that stack's capacitance divided by its oxide's capacitance. Both are dimensionless. The theorems take this expression for a/A as given.
-/

open Real

namespace CurvatureOfACompensatedCapacitorLaminate

/-- For w > 0 and d > 0, the derivative of the normalized quadratic voltage coefficient a/A = d/(1 + w·d)³ with respect to the fractional oxide thickening d is (1 − 2w·d)/(1 + w·d)⁴. -/
theorem deriv_curvature_wrt_oxide_thickening (w d : ℝ) (hw : 0 < w) (hd : 0 < d) :
    deriv (fun d ↦ d / (1 + w * d) ^ 3) d = (1 - 2 * w * d) / (1 + w * d) ^ 4 := by
  have hder : HasDerivAt (fun d ↦ d / (1 + w * d) ^ 3) _ d :=
    (hasDerivAt_id' _).fun_div ((((hasDerivAt_id' _).const_mul w).const_add 1).fun_pow 3) (by positivity)
  rw [hder.deriv]
  field_simp
  ring

/-- For w > 0, at the fractional oxide thickening d = 1/(2w), the normalized quadratic voltage coefficient a/A equals 4/(27w). -/
theorem curvature_value_at_stationary_thickening (w : ℝ) (hw : 0 < w) :
    1 / (2 * w) / (1 + w * (1 / (2 * w))) ^ 3 = 4 / (27 * w) := by
  field_simp
  ring

end CurvatureOfACompensatedCapacitorLaminate
